import Mathlib

/-!
# Steady-state covariance of a multivariate EWMA chart

The overlay translation error of lot t on a lithography scanner is a vector Xₜ with components in x and y. An exponentially weighted moving average (EWMA) chart follows Sₜ = w Xₜ + (1 − w) Sₜ₋₁, where w is the weight of the newest lot, 0 < w ≤ 1. The lots are uncorrelated with each other and with the random starting vector S₀. Hence Cov(Sₜ) = w² Cov(Xₜ) + (1 − w)² Cov(Sₜ₋₁). The covariance matrix of an ordinary lot is Σ, and covariances are written as a numerical factor times Σ. The theorems concern these factors for one update of a chart whose factor beforehand is w / (2 − w).
-/

open Real

namespace SteadyStateCovarianceOfAMultivariate

/-- If the chart has covariance factor w / (2 − w), an update with a lot of covariance Σ leaves that factor unchanged. -/
theorem ewma_steady_covariance_factor_preserved (w : ℝ) (hw : 0 < w) (hne : 2 - w ≠ 0) :
    w ^ 2 + (1 - w) ^ 2 * w / (2 - w) = w / (2 - w) := by
  field_simp
  ring

/-- If the chart has covariance factor w / (2 − w), an update with a lot of covariance 4Σ raises that factor by 3w². -/
theorem ewma_covariance_factor_after_lot_with_fourfold_covariance (w : ℝ) (hw : 0 < w) (hne : 2 - w ≠ 0) :
    4 * w ^ 2 + (1 - w) ^ 2 * w / (2 - w) = w / (2 - w) + 3 * w ^ 2 := by
  field_simp
  ring

end SteadyStateCovarianceOfAMultivariate
